import Mathlib

/-!
# Apparent mobility of a quasi-ballistic channel

Electrons of charge −qs and sheet density nn cross a two-dimensional channel of length Ls under small bias Vb. The gas is nondegenerate, with parabolic band and thermal energy th = kT; vt is the mean of |vₓ|, mus the long-channel mobility. The backscattering mean free path is λ = 2·th·mus/(qs·vt), the ballistic mobility μ_B = qs·Ls·vt/(2·th).

The following relations are premises. Adjacent segments with transmission probabilities t1, t2 combine incoherently to T₁₂ = t1·t2/(1−(1−t1)(1−t2)). The electrochemical potential shift φ at position xx and velocity ww along the channel obeys the linearized Boltzmann equation ww·∂φ/∂xx = −(φ−⟨φ⟩)/ts, with relaxation time ts and equilibrium velocity average ⟨φ⟩. Assuming φ equals pp for all forward-moving and pm for all backward-moving electrons, the flux per unit width is Γ = nn·vt·(pp−pm)/(2·th), and pp and pm both have slope −qs·Γ/(nn·mus) in xx.
-/

open Real

namespace ApparentMobilityOfAQuasiBallistic

/-- For two adjacent segments, the combined ratio of reflection to transmission, 1/T₁₂ − 1, is the sum of the ratios (1 − t1)/t1 and (1 − t2)/t2 of the segments. -/
theorem reflection_to_transmission_ratio_additive (t1 t2 : ℝ) (ht1 : 0 < t1) (ht2 : 0 < t2) :
    (1 - (1 - t1) * (1 - t2)) / (t1 * t2) - 1 = (1 - t1) / t1 + (1 - t2) / t2 := by
  field_simp
  ring

/-- The profile φ = −qs·Vb·xx/Ls + ts·ww·qs·Vb/Ls satisfies the linearized Boltzmann equation, with its second term taken as the deviation φ − ⟨φ⟩. -/
theorem linear_profile_solves_linearized_boltzmann (xx Ls ts qs Vb ww : ℝ) (hxx : 0 < xx) (hLs : 0 < Ls) (hts : 0 < ts) (hqs : 0 < qs)
    (hVb : 0 < Vb) :
    ww * deriv (fun xx ↦ (-qs) * Vb * xx / Ls + ts * ww * qs * Vb / Ls) xx = (-(ts * ww * qs * Vb / Ls)) / ts := by
  have hder : HasDerivAt (fun xx ↦ (-qs) * Vb * xx / Ls + ts * ww * qs * Vb / Ls) _ xx :=
    (((hasDerivAt_id' _).const_mul ((-qs) * Vb)).div_const Ls).add_const (ts * ww * qs * Vb / Ls)
  rw [hder.deriv]
  field_simp

/-- With the two-stream flux Γ inserted, the drop of electrochemical potential per unit length, qs·Γ/(nn·mus), equals the splitting pp − pm divided by the mean free path λ. -/
theorem potential_drop_rate_eq_splitting_over_mean_free_path (th qs nn vt mus pp pm : ℝ) (hth : 0 < th) (hqs : 0 < qs) (hnn : 0 < nn) (hvt : 0 < vt)
    (hmus : 0 < mus) :
    qs / (nn * mus) * nn * vt * (pp - pm) / (2 * th) = (pp - pm) / (2 * th * mus / (qs * vt)) := by
  field_simp

/-- The two expressions for the apparent mobility, 1/(1/mus + 1/μ_B) and mus·Ls/(Ls + λ), are equal. -/
theorem reciprocal_mobility_sum_eq_mean_free_path_form (th Ls qs vt mus : ℝ) (hth : 0 < th) (hLs : 0 < Ls) (hqs : 0 < qs) (hvt : 0 < vt)
    (hmus : 0 < mus) :
    1 / (1 / mus + 2 * th / (qs * Ls * vt)) = mus * Ls / (Ls + 2 * th * mus / (qs * vt)) := by
  field_simp

end ApparentMobilityOfAQuasiBallistic
